import Mathlib

/-!
# Spin pumping into a diffusive metal: accumulation profile and effective mixing conductance

A ferromagnetic film with moving magnetisation pumps spin into a normal metal filling 0 < z < dd, where z is the distance from the interface and dd the metal's thickness. Spin diffuses and relaxes quasi-statically, with spin diffusion length ll, and none leaves through the outer face. The spin accumulation μ↑ − μ↓ is taken to have the resulting profile u0·cosh((dd − z)/ll)/cosh(dd/ll), where u0 is its magnitude at the interface. The spin current is proportional to minus its z-derivative.

G is the real part of the interface's spin-mixing conductance per area, counted in channels. The metal adds the series resistance r = (2e²/h)·ρ·ll·coth(dd/ll), with ρ its resistivity, e the elementary charge and h Planck's constant. The added Gilbert damping is proportional to the effective conductance g_eff = 1/(1/G + r). In the theorems dd, ll, u0, G and r are positive real numbers.
-/

open Real

namespace SpinPumpingIntoADiffusiveMetal

/-- The z-derivative of the spin accumulation profile is zero at the outer face z = dd, so the profile carries no spin current there. -/
theorem accumulation_slope_vanishes_at_outer_face (dd ll u0 : ℝ) (hdd : 0 < dd) (hll : 0 < ll) (hu0 : 0 < u0) :
    deriv (fun z ↦ u0 * cosh ((dd - z) / ll) / cosh (dd / ll)) dd = 0 := by
  have hder : HasDerivAt (fun z ↦ u0 * cosh ((dd - z) / ll) / cosh (dd / ll)) _ dd :=
    ((((hasDerivAt_id' _).const_sub dd).div_const ll).cosh.const_mul u0).div_const (cosh (dd / ll))
  rw [hder.deriv]
  norm_num

/-- At the interface z = 0, minus the z-derivative of the spin accumulation profile equals u0·tanh(dd/ll)/ll. -/
theorem accumulation_slope_at_interface (dd ll u0 : ℝ) (hdd : 0 < dd) (hll : 0 < ll) (hu0 : 0 < u0) :
    -deriv (fun z ↦ u0 * cosh ((dd - z) / ll) / cosh (dd / ll)) 0 = u0 * tanh (dd / ll) / ll := by
  have hder : HasDerivAt (fun z ↦ u0 * cosh ((dd - z) / ll) / cosh (dd / ll)) _ 0 :=
    ((((hasDerivAt_id' _).const_sub dd).div_const ll).cosh.const_mul u0).div_const (cosh (dd / ll))
  rw [hder.deriv]
  simp only [Real.sinh_eq, Real.cosh_eq, Real.tanh_eq_sinh_div_cosh]
  field_simp
  ring

/-- At fixed metal resistance r, the logarithmic derivative (G/g_eff)·dg_eff/dG of the effective conductance g_eff = 1/(1/G + r) with respect to the mixing conductance G equals g_eff/G. -/
theorem log_sensitivity_of_effective_conductance_to_mixing_conductance (G r : ℝ) (hG : 0 < G) (hr : 0 < r) :
    deriv (fun G ↦ 1 / (1 / G + r)) G * G * (1 / G + r) = 1 / (1 / G + r) / G := by
  have hder : HasDerivAt (fun G ↦ 1 / (1 / G + r)) _ G :=
    (hasDerivAt_const _ 1).fun_div (((hasDerivAt_const _ 1).fun_div (hasDerivAt_id' _) (by positivity)).add_const r) (by positivity)
  rw [hder.deriv]
  field_simp
  ring

end SpinPumpingIntoADiffusiveMetal
